import Mathlib

/-!
# Chlorine uptake on ion-damaged silicon with unequal site rate constants

An ion-damaged silicon surface, initially unmodified, is exposed to chlorine for a time t. Each site is chlorinated independently and irreversibly with its own fixed rate constant κ, so it remains unmodified with probability exp(−κt).

In the first theorem, half of the sites have rate constant a and half have rate constant b. Then u2 = (exp(−at) + exp(−bt))/2 is the expected unmodified fraction, and q2 = (a·exp(−at) + b·exp(−bt))/(2·u2) is the mean rate constant of the sites still unmodified.

In the second theorem, the rate constants follow a gamma distribution with shape parameter m and mean k, and x = kt is the dimensionless exposure. The expected unmodified fraction for this distribution, u = (1 + x/m)^(−m), is taken as given, so −ln u = m·ln(1 + x/m). In the theorems, log is the natural logarithm.
-/

open Real

namespace ChlorineUptakeOnIonDamagedSilicon

/-- For two equally common kinds of site with positive rate constants a and b, the time derivative of the mean rate constant of the unmodified sites at t > 0 is minus the variance of the rate constant among those sites, that is, minus the difference between their mean square rate constant and q2². -/
theorem survivor_mean_rate_deriv_eq_neg_variance_two_site_types (t a b u2 q2 : ℝ) (ht : 0 < t) (ha : 0 < a) (hb : 0 < b)
    (eu2 : u2 = (exp ((-a) * t) + exp ((-b) * t)) / 2)
    (eq2 : q2 = (a * exp ((-a) * t) + b * exp ((-b) * t)) / (2 * u2)) :
    deriv (fun t ↦ (a * exp ((-a) * t) + b * exp ((-b) * t)) / (2 * ((exp ((-a) * t) + exp ((-b) * t)) / 2))) t = -((a ^ 2 * exp ((-a) * t) + b ^ 2 * exp ((-b) * t)) / (2 * u2) - q2 ^ 2) := by
  subst eq2 eu2
  have hder : HasDerivAt (fun t ↦ (a * exp ((-a) * t) + b * exp ((-b) * t)) / (2 * ((exp ((-a) * t) + exp ((-b) * t)) / 2))) _ t :=
    ((((hasDerivAt_id' _).const_mul (-a)).exp.const_mul a).fun_add (((hasDerivAt_id' _).const_mul (-b)).exp.const_mul b)).fun_div (((((hasDerivAt_id' _).const_mul (-a)).exp.fun_add ((hasDerivAt_id' _).const_mul (-b)).exp).div_const 2).const_mul 2) (by positivity)
  rw [hder.deriv]
  field_simp
  ring

/-- At fixed exposure x > 0, the derivative of −ln u = m·ln(1 + x/m) with respect to the shape parameter m > 0 is ln(1 + x/m) − (x/m)/(1 + x/m). -/
theorem gamma_neg_log_unmodified_fraction_deriv_in_shape (m x : ℝ) (hm : 0 < m) (hx : 0 < x) :
    deriv (fun m ↦ m * log (1 + x / m)) m = log (1 + x / m) - x / m / (1 + x / m) := by
  have hder : HasDerivAt (fun m ↦ m * log (1 + x / m)) _ m :=
    (hasDerivAt_id' _).fun_mul ((((hasDerivAt_const _ x).fun_div (hasDerivAt_id' _) (by positivity)).const_add 1).log (by positivity))
  rw [hder.deriv]
  field_simp
  ring

end ChlorineUptakeOnIonDamagedSilicon
